import Mathlib

/-!
# Electron density in an illuminated silicon plate: the boundary conditions

A p-type silicon plate fills 0 < z < Wd. Steady light along a narrow line, at x = 0, creates excess electrons at the dry face z = Wd, where none recombine. The electrons diffuse without an electric field, recombine in the volume with constant lifetime τ, and are collected at the plated face z = 0.

The function of z in the theorems is the Fourier transform of the excess electron density with respect to x, the coordinate along the plate and across the line, at wavenumber q. D1 is the electron diffusivity, S1 the collection velocity at the plated face, and g1 the number of electrons created per time and per length of line. The quantity gam = √(q² + 1/(D1 τ)) is the inverse length that governs the dependence on z.
-/

open Real

namespace ElectronDensityInAnIlluminatedSilicon

/-- At the plated face z = 0, the diffusivity times the z-derivative of the transformed electron density equals the collection velocity times the transformed density there. -/
theorem plated_face_diffusive_flux_eq_collection (gam Wd S1 D1 g1 : ℝ) (hgam : 0 < gam) (hWd : 0 < Wd) (hS1 : 0 < S1) (hD1 : 0 < D1)
    (hg1 : 0 < g1) :
    D1 * deriv (fun z ↦ g1 / (D1 * gam * sinh (gam * Wd) + S1 * cosh (gam * Wd)) * (cosh (gam * z) + S1 / (D1 * gam) * sinh (gam * z))) 0 = S1 * (g1 / (D1 * gam * sinh (gam * Wd) + S1 * cosh (gam * Wd)) * (cosh (gam * 0) + S1 / (D1 * gam) * sinh (gam * 0))) := by
  have hder : HasDerivAt (fun z ↦ g1 / (D1 * gam * sinh (gam * Wd) + S1 * cosh (gam * Wd)) * (cosh (gam * z) + S1 / (D1 * gam) * sinh (gam * z))) _ 0 :=
    (((hasDerivAt_id' _).const_mul gam).cosh.fun_add (((hasDerivAt_id' _).const_mul gam).sinh.const_mul (S1 / (D1 * gam)))).const_mul (g1 / (D1 * gam * sinh (gam * Wd) + S1 * cosh (gam * Wd)))
  rw [hder.deriv]
  simp only [Real.sinh_eq, Real.cosh_eq, Real.tanh_eq_sinh_div_cosh]
  field_simp
  ring

/-- At the dry face z = Wd, the diffusivity times the z-derivative of the transformed electron density equals g1, the rate at which light creates electrons per length of line. -/
theorem dry_face_diffusive_flux_eq_generation (gam Wd S1 D1 g1 : ℝ) (hgam : 0 < gam) (hWd : 0 < Wd) (hS1 : 0 < S1) (hD1 : 0 < D1)
    (hg1 : 0 < g1) :
    D1 * deriv (fun z ↦ g1 / (D1 * gam * sinh (gam * Wd) + S1 * cosh (gam * Wd)) * (cosh (gam * z) + S1 / (D1 * gam) * sinh (gam * z))) Wd = g1 := by
  have hder : HasDerivAt (fun z ↦ g1 / (D1 * gam * sinh (gam * Wd) + S1 * cosh (gam * Wd)) * (cosh (gam * z) + S1 / (D1 * gam) * sinh (gam * z))) _ Wd :=
    (((hasDerivAt_id' _).const_mul gam).cosh.fun_add (((hasDerivAt_id' _).const_mul gam).sinh.const_mul (S1 / (D1 * gam)))).const_mul (g1 / (D1 * gam * sinh (gam * Wd) + S1 * cosh (gam * Wd)))
  rw [hder.deriv]
  field_simp

end ElectronDensityInAnIlluminatedSilicon
